import Mathlib

/-!
# Two identities for bounding the entropy and heat capacity of a harmonic crystal mode

Consider a harmonic crystal at fixed volume and temperature T, and one normal mode with temperature-independent frequency ν > 0. Put x = hν/(kT), with h the Planck constant and k the Boltzmann constant. Euler's product for sinh gives the mode's entropy s and heat capacity c as sums over n = 1, 2, …:

s/k = 1 − ln x + Σ H(uₙ),
c/k = 1 − Σ 2uₙH′(uₙ),

where uₙ = x²/(4π²n²) and H(u) = 2u/(1 + u) − ln(1 + u). The derivative of H with respect to u is H′(u) = (1 − u)/(1 + u)².

In the theorems, u stands for any one of the positive dimensionless numbers uₙ, and H′(u) is written out as this fraction. The theorems are the algebraic identities behind the bounds 1 − 3u ≤ H′(u) ≤ 1, used to bound the remainders in the high-temperature expansions of s and c.
-/

open Real

namespace TwoIdentitiesForBoundingTheEntropy

/-- For u > 0, the difference between 1 and H′(u) = (1 − u)/(1 + u)² equals u(3 + u)/(1 + u)². -/
theorem one_minus_entropy_term_derivative_eq (u : ℝ) (hu : 0 < u) :
    1 - (1 - u) / (1 + u) ^ 2 = u * (3 + u) / (1 + u) ^ 2 := by
  field_simp
  ring

/-- For u > 0, the difference between H′(u) = (1 − u)/(1 + u)² and the linear expression 1 − 3u equals u²(5 + 3u)/(1 + u)². -/
theorem entropy_term_derivative_minus_linear_part_eq (u : ℝ) (hu : 0 < u) :
    (1 - u) / (1 + u) ^ 2 - (1 - 3 * u) = u ^ 2 * (5 + 3 * u) / (1 + u) ^ 2 := by
  field_simp
  ring

end TwoIdentitiesForBoundingTheEntropy
